import Mathlib

/-!
# Derivatives of the height ratio that identifies the shift of a hexagonal k-mesh

A periodic k-mesh for bulk AB graphite is invariant under the point group 6/mmm. Its layers along k_z are equally spaced, and symmetry allows a shift σ of 0 or 1/2 of the layer spacing. In the theorems, u is the smallest positive height |k_z| of the mesh and v is the second smallest, so v − u is the layer spacing. The ratio r = u/(v − u) is 1 for σ = 0 and 1/2 for σ = 1/2, so it identifies the shift. When u and v are rounded readings, the partial derivatives of r show how the rounding errors affect it. Both theorems treat u and v as independent real variables, assumed positive and unequal.
-/

open Real

namespace DerivativesOfTheHeightRatioThat

/-- At fixed second height v, the derivative of the ratio u/(v − u) with respect to the first height u is v/(v − u)². -/
theorem height_ratio_deriv_wrt_first_height (u v : ℝ) (hu : 0 < u) (hv : 0 < v) (hne : v - u ≠ 0) (hne1 : (v - u) ^ 2 ≠ 0) :
    deriv (fun u ↦ u / (v - u)) u = v / (v - u) ^ 2 := by
  have hder : HasDerivAt (fun u ↦ u / (v - u)) _ u :=
    (hasDerivAt_id' _).fun_div ((hasDerivAt_id' _).const_sub v) hne
  rw [hder.deriv]
  ring

/-- At fixed first height u, the derivative of the ratio u/(v − u) with respect to the second height v is −u/(v − u)². -/
theorem height_ratio_deriv_wrt_second_height (u v : ℝ) (hu : 0 < u) (hv : 0 < v) (hne : v - u ≠ 0) (hne1 : (v - u) ^ 2 ≠ 0) :
    deriv (fun v ↦ u / (v - u)) v = (-u) / (v - u) ^ 2 := by
  have hder : HasDerivAt (fun v ↦ u / (v - u)) _ v :=
    (hasDerivAt_const _ u).fun_div ((hasDerivAt_id' _).sub_const u) hne
  rw [hder.deriv]
  ring

end DerivativesOfTheHeightRatioThat
